import Mathlib

/-!
# Space-charge-limited hole current in a punched-through p⁺n⁻p⁺ layer

Holes cross a lightly doped n⁻ layer between two p⁺ regions in a steady, one-dimensional flow without recombination or generation. They drift with constant mobility mu and carry the current density J through a layer of permittivity eps. The distance x is measured from the source plane, where the potential has its maximum and the field is zero.

With the donors neglected, Emg is the field at x, Umg the potential drop from the source plane to x, and qp the charge density of the holes (elementary charge times hole density). The thermal voltage th = k_B·T/q gives the diffusion coefficient mu·th by the Einstein relation.

With the ionised donors included, w is the ratio of donor density to hole density, which is proportional to the field. The distance from the source plane is then proportional to w − ln(1 + w).
-/

open Real

namespace SpaceChargeLimitedHoleCurrentIn

/-- The field √(2·J·x/(eps·mu)) satisfies eps·mu·E·dE/dx = J, which is Poisson's equation for holes that carry the current density J by drift alone. -/
theorem mott_gurney_field_satisfies_poisson (x eps mu J Emg : ℝ) (hx : 0 < x) (heps : 0 < eps) (hmu : 0 < mu) (hJ : 0 < J)
    (eEmg : Emg = √(2 * J * x / (eps * mu))) :
    eps * mu * Emg * deriv (fun x ↦ √(2 * J * x / (eps * mu))) x = J := by
  subst eEmg
  have hder : HasDerivAt (fun x ↦ √(2 * J * x / (eps * mu))) _ x :=
    (((hasDerivAt_id' _).const_mul (2 * J)).div_const (eps * mu)).sqrt (by positivity)
  rw [hder.deriv]
  field_simp

/-- For the hole density of the drift solution, the ratio of diffusion current to drift current at x equals the thermal voltage divided by three times the potential drop from the source plane to x. -/
theorem diffusion_to_drift_ratio_eq_thermal_voltage_over_three_drops (x eps mu J th Emg Umg qp : ℝ) (hx : 0 < x) (heps : 0 < eps) (hmu : 0 < mu) (hJ : 0 < J)
    (hth : 0 < th) (eEmg : Emg = √(2 * J * x / (eps * mu))) (eUmg : Umg = 2 * x * Emg / 3)
    (eqp : qp = J / (mu * Emg)) :
    (-mu) * th * deriv (fun x ↦ J / (mu * √(2 * J * x / (eps * mu)))) x / (mu * qp * Emg) = th / (3 * Umg) := by
  subst eqp eUmg eEmg
  have hder : HasDerivAt (fun x ↦ J / (mu * √(2 * J * x / (eps * mu)))) _ x :=
    (hasDerivAt_const _ J).fun_div (((((hasDerivAt_id' _).const_mul (2 * J)).div_const (eps * mu)).sqrt (by positivity)).const_mul mu) (by positivity)
  rw [hder.deriv]
  grind

/-- The derivative of w − ln(1 + w) with respect to the donor-to-hole ratio w is w/(1 + w). -/
theorem deriv_scaled_distance_by_donor_hole_ratio (w : ℝ) (hw : 0 < w) :
    deriv (fun w ↦ w - log (1 + w)) w = w / (1 + w) := by
  have hder : HasDerivAt (fun w ↦ w - log (1 + w)) _ w :=
    (hasDerivAt_id' _).fun_sub (((hasDerivAt_id' _).const_add 1).log (by positivity))
  rw [hder.deriv]
  field_simp
  ring

end SpaceChargeLimitedHoleCurrentIn
